import Mathlib

/-!
# Plasma transport, edge conditions and base voltage in a P-i-n diode

A forward-biased P-i-n diode in steady state has a quasi-neutral, high-injection base 0<x<Wv between low-injection anode and cathode. Jv is current density, qv elementary charge, vth thermal voltage, Efield electric field; ma, mb are constant electron and hole mobilities, tha, thb their fractions of ma+mb. The plasma has density nv, gradient gv=dn/dx, lifetime tv, and anode- and cathode-edge densities na, nb. Minority current densities into anode and cathode are qv·ha·na² and qv·hb·nb²; hv=ha+hb.

Dv (also Damb) and Lv are the ambipolar diffusion coefficient and length, or the minority-carrier ones in an end region of thickness wv; y=Wv/Lv, svel=Dv/(Lv·sinh y). bcA, bcK stand for tha·Jv/qv, thb·Jv/qv.

For a uniform plasma, nflat is the density, uflat the end-to-base recombination ratio, Vzero the low-current base voltage. reltilt approximates the relative tilt (na−nb)/nv of a nearly uniform plasma, Vnear is the base voltage to first order in it, and Vwindow=Vnear−Vzero/(4·tha·thb).
-/

open Real

namespace PlasmaTransportEdgeConditionsAndBase

/-- With the base field equal to the ohmic term minus the term that offsets unequal diffusion, the electron and hole drift–diffusion current densities add up to Jv. -/
theorem base_field_gives_total_current (Jv qv ma mb vth nv gv Efield : ℝ) (hJv : 0 < Jv) (hqv : 0 < qv) (hma : 0 < ma)
    (hmb : 0 < mb) (hvth : 0 < vth) (hnv : 0 < nv) (hgv : 0 < gv)
    (eEfield : Efield = Jv / (qv * (ma + mb) * nv) - vth * (ma - mb) / (ma + mb) * gv / nv) :
    qv * ma * (nv * Efield + vth * gv) + qv * mb * (nv * Efield - vth * gv) = Jv := by
  subst eEfield
  field_simp
  ring

/-- In the base field, the electron current density equals the fraction ma/(ma+mb) of Jv plus qv·D·gv, where D = 2·vth·ma·mb/(ma+mb) is the ambipolar diffusion coefficient. -/
theorem electron_current_ambipolar_form (Jv qv ma mb vth nv gv Efield : ℝ) (hJv : 0 < Jv) (hqv : 0 < qv) (hma : 0 < ma)
    (hmb : 0 < mb) (hvth : 0 < vth) (hnv : 0 < nv) (hgv : 0 < gv)
    (eEfield : Efield = Jv / (qv * (ma + mb) * nv) - vth * (ma - mb) / (ma + mb) * gv / nv) :
    qv * ma * (nv * Efield + vth * gv) = ma / (ma + mb) * Jv + qv * (2 * vth * ma * mb / (ma + mb)) * gv := by
  subst eEfield
  field_simp
  ring

/-- In the base field, the hole current density equals the fraction mb/(ma+mb) of Jv minus qv·D·gv, where D = 2·vth·ma·mb/(ma+mb) is the ambipolar diffusion coefficient. -/
theorem hole_current_ambipolar_form (Jv qv ma mb vth nv gv Efield : ℝ) (hJv : 0 < Jv) (hqv : 0 < qv) (hma : 0 < ma)
    (hmb : 0 < mb) (hvth : 0 < vth) (hnv : 0 < nv) (hgv : 0 < gv)
    (eEfield : Efield = Jv / (qv * (ma + mb) * nv) - vth * (ma - mb) / (ma + mb) * gv / nv) :
    qv * mb * (nv * Efield - vth * gv) = mb / (ma + mb) * Jv - qv * (2 * vth * ma * mb / (ma + mb)) * gv := by
  subst eEfield
  field_simp
  ring

/-- For the minority-carrier profile sinh((wv−x)/Lv)/sinh(wv/Lv), with x here the distance from the junction into the end region, the diffusion flux at the junction is (Dv/Lv)·coth(wv/Lv). -/
theorem end_region_flux_per_unit_excess_density (Lv wv Dv : ℝ) (hLv : 0 < Lv) (hwv : 0 < wv) (hDv : 0 < Dv) :
    (-Dv) * deriv (fun x ↦ sinh ((wv - x) / Lv) / sinh (wv / Lv)) 0 = Dv / (Lv * tanh (wv / Lv)) := by
  have hder : HasDerivAt (fun x ↦ sinh ((wv - x) / Lv) / sinh (wv / Lv)) _ 0 :=
    (((hasDerivAt_id' _).const_sub wv).div_const Lv).sinh.div_const (sinh (wv / Lv))
  rw [hder.deriv]
  simp only [Real.sinh_eq, Real.cosh_eq, Real.tanh_eq_sinh_div_cosh]
  field_simp
  ring

/-- For the hyperbolic-sine base profile n(x) with edge values na and nb, the anode-edge expression bcA = ha·na² − Dv·n′(0) equals ha·na² + svel·(na·cosh(Wv/Lv) − nb). -/
theorem anode_edge_condition_in_edge_densities (Wv Lv Dv na nb ha bcA svel : ℝ) (hWv : 0 < Wv) (hLv : 0 < Lv) (hDv : 0 < Dv)
    (hna : 0 < na) (hnb : 0 < nb) (hha : 0 < ha)
    (ebcA : bcA = ha * na ^ 2 - Dv * deriv (fun x ↦ (na * sinh ((Wv - x) / Lv) + nb * sinh (x / Lv)) / sinh (Wv / Lv)) 0)
    (esvel : svel = Dv / (Lv * sinh (Wv / Lv))) :
    bcA = ha * na ^ 2 + svel * (na * cosh (Wv / Lv) - nb) := by
  subst esvel ebcA
  have hder : HasDerivAt (fun x ↦ (na * sinh ((Wv - x) / Lv) + nb * sinh (x / Lv)) / sinh (Wv / Lv)) _ 0 :=
    (((((hasDerivAt_id' _).const_sub Wv).div_const Lv).sinh.const_mul na).fun_add (((hasDerivAt_id' _).div_const Lv).sinh.const_mul nb)).div_const (sinh (Wv / Lv))
  rw [hder.deriv]
  simp
  ring

/-- For the hyperbolic-sine base profile n(x) with edge values na and nb, the cathode-edge expression bcK = hb·nb² + Dv·n′(Wv) equals hb·nb² + svel·(nb·cosh(Wv/Lv) − na). -/
theorem cathode_edge_condition_in_edge_densities (Wv Lv Dv na nb hb bcK svel : ℝ) (hWv : 0 < Wv) (hLv : 0 < Lv) (hDv : 0 < Dv)
    (hna : 0 < na) (hnb : 0 < nb) (hhb : 0 < hb)
    (ebcK : bcK = hb * nb ^ 2 + Dv * deriv (fun x ↦ (na * sinh ((Wv - x) / Lv) + nb * sinh (x / Lv)) / sinh (Wv / Lv)) Wv)
    (esvel : svel = Dv / (Lv * sinh (Wv / Lv))) :
    bcK = hb * nb ^ 2 + svel * (nb * cosh (Wv / Lv) - na) := by
  subst esvel ebcK
  have hder : HasDerivAt (fun x ↦ (na * sinh ((Wv - x) / Lv) + nb * sinh (x / Lv)) / sinh (Wv / Lv)) _ Wv :=
    (((((hasDerivAt_id' _).const_sub Wv).div_const Lv).sinh.const_mul na).fun_add (((hasDerivAt_id' _).div_const Lv).sinh.const_mul nb)).div_const (sinh (Wv / Lv))
  rw [hder.deriv]
  simp
  ring

/-- The combination na·(tha + thb·cosh y) − nb·(thb + tha·cosh y), which arises on eliminating the current from the two edge conditions, equals the tilt na − nb minus (cosh y − 1)·(tha·nb − thb·na). -/
theorem weighted_edge_densities_split_into_tilt_and_remainder (y ma mb na nb tha thb : ℝ) (hy : 0 < y) (hma : 0 < ma) (hmb : 0 < mb) (hna : 0 < na)
    (hnb : 0 < nb) (etha : tha = ma / (ma + mb)) (ethb : thb = mb / (ma + mb)) :
    na * (tha + thb * cosh y) - nb * (thb + tha * cosh y) = na - nb - (cosh y - 1) * (tha * nb - thb * na) := by
  subst ethb etha
  field_simp
  ring

/-- At the uniform-plasma density, the dimensionless quantity hv·nflat·Wv/Dv equals the end-to-base recombination ratio uflat times the squared reduced base width Wv²/(Dv·tv). -/
theorem tilt_scale_eq_recombination_ratio_mul_reduced_width_sq (Jv Wv tv hv qv Dv nflat uflat : ℝ) (hJv : 0 < Jv) (hWv : 0 < Wv) (htv : 0 < tv)
    (hhv : 0 < hv) (hqv : 0 < qv) (hDv : 0 < Dv)
    (enflat : nflat = (√((Wv / tv) ^ 2 + 4 * hv * Jv / qv) - Wv / tv) / (2 * hv))
    (euflat : uflat = nflat * hv * tv / Wv) :
    hv * nflat * Wv / Dv = uflat * Wv ^ 2 / (Dv * tv) := by
  subst euflat enflat
  field_simp

/-- The expression for the base voltage to first order in the tilt, with the density set to zero to represent low current, equals Vzero/(4·tha·thb). -/
theorem near_uniform_base_voltage_at_low_current (Wv tv ma mb vth ha hb Vzero tha thb : ℝ) (hWv : 0 < Wv) (htv : 0 < tv) (hma : 0 < ma)
    (hmb : 0 < mb) (hvth : 0 < vth) (hha : 0 < ha) (hhb : 0 < hb)
    (eVzero : Vzero = Wv ^ 2 / ((ma + mb) * tv)) (etha : tha = ma / (ma + mb))
    (ethb : thb = mb / (ma + mb)) :
    Wv ^ 2 / ((ma + mb) * tv) + Wv * (ha + hb) * 0 / (ma + mb) + vth * (ma - mb) / (ma + mb) * (Wv * 0 * (ma / (ma + mb) * hb - mb / (ma + mb) * ha) / (2 * vth * ma * mb / (ma + mb)) + Wv ^ 2 / (2 * (2 * vth * ma * mb / (ma + mb)) * tv) * (ma / (ma + mb) - mb / (ma + mb))) = Vzero / (4 * tha * thb) := by
  subst ethb etha eVzero
  field_simp
  ring

/-- The factor 1/(4·tha·thb) that multiplies Vzero in the low-current base voltage equals 1 + (ma − mb)²/(4·ma·mb). -/
theorem low_current_voltage_factor_from_mobility_mismatch (ma mb tha thb : ℝ) (hma : 0 < ma) (hmb : 0 < mb) (etha : tha = ma / (ma + mb))
    (ethb : thb = mb / (ma + mb)) :
    1 / (4 * tha * thb) = 1 + (ma - mb) ^ 2 / (4 * ma * mb) := by
  subst ethb etha
  field_simp
  ring

/-- The base voltage to first order in the tilt exceeds its low-current value Vzero/(4·tha·thb) by (Wv·nv/2)·(ha/ma + hb/mb). -/
theorem near_uniform_base_voltage_excess_linear_in_density (Wv tv ma mb vth nv ha hb Vzero Damb tha thb reltilt Vnear Vwindow : ℝ) (hWv : 0 < Wv)
    (htv : 0 < tv) (hma : 0 < ma) (hmb : 0 < mb) (hvth : 0 < vth) (hnv : 0 < nv)
    (hha : 0 < ha) (hhb : 0 < hb) (eVzero : Vzero = Wv ^ 2 / ((ma + mb) * tv))
    (eDamb : Damb = 2 * vth * ma * mb / (ma + mb)) (etha : tha = ma / (ma + mb))
    (ethb : thb = mb / (ma + mb))
    (ereltilt : reltilt = Wv * nv * (tha * hb - thb * ha) / Damb + Wv ^ 2 / (2 * Damb * tv) * (tha - thb))
    (eVnear : Vnear = Vzero + Wv * (ha + hb) * nv / (ma + mb) + vth * (ma - mb) / (ma + mb) * reltilt)
    (eVwindow : Vwindow = Vnear - Vzero / (4 * tha * thb)) :
    Vwindow = Wv * nv / 2 * (ha / ma + hb / mb) := by
  subst eVwindow eVnear ereltilt ethb etha eDamb eVzero
  field_simp
  ring

/-- Take matched end regions, with recombination parameters tha·hv at the anode and thb·hv at the cathode, and replace cosh y by 1 + y²/2 and svel by Dv/Wv. The difference of the two sides of the current-free edge relation then equals (na − nb)·(1 + tha·thb·hv·Wv·(na + nb)/Dv) − (y²/2)·(tha·nb − thb·na). -/
theorem tilt_equation_for_matched_end_regions (y Wv hv ma mb Dv na nb tha thb : ℝ) (hy : 0 < y) (hWv : 0 < Wv) (hhv : 0 < hv)
    (hma : 0 < ma) (hmb : 0 < mb) (hDv : 0 < Dv) (hna : 0 < na) (hnb : 0 < nb)
    (etha : tha = ma / (ma + mb)) (ethb : thb = mb / (ma + mb)) :
    na * (tha + thb * (1 + y ^ 2 / 2)) - nb * (thb + tha * (1 + y ^ 2 / 2)) - Wv / Dv * (tha * (thb * hv) * nb ^ 2 - thb * (tha * hv) * na ^ 2) = (na - nb) * (1 + tha * thb * hv * Wv * (na + nb) / Dv) - y ^ 2 / 2 * (tha * nb - thb * na) := by
  subst ethb etha
  field_simp
  ring

end PlasmaTransportEdgeConditionsAndBase
